import Mathlib

/-!
# Apparent activation energy of blistering with hydrogen trapping

Hydrogen implanted in GaN diffuses to cavities, and the surface blisters when a fixed fraction has arrived. On the way, hydrogen is exchanged between ordinary sites, where it is mobile, and traps, where it is immobile. Each site or trap holds at most one atom, and the two populations are in local equilibrium. The occupied fraction of sites is q, and g = exp(E_b/k_BT) is the Boltzmann factor of the trap binding energy E_b. The occupied fraction of traps is then g q/(1 + (g − 1) q).

For the blistering time, both occupancies are taken as low. Here b = 1/(k_BT), u is the migration barrier, v is the binding energy E_b, and r is the ratio of trap density to site density. The ratio of trapped to mobile hydrogen is K = r exp(v b), and the blistering time is a temperature-independent factor times (1 + K) exp(u b).
-/

open Real

namespace ApparentActivationEnergyOfBlisteringWith

/-- The derivative of the trap occupancy with respect to the site occupancy, at fixed g, is g times the square of the ratio of the empty fraction of traps to the empty fraction of sites. -/
theorem deriv_trap_occupancy_wrt_site_occupancy (g q : ℝ) (hg : 0 < g) (hq : 0 < q) (hne : 1 + (g - 1) * q ≠ 0) (hne1 : 1 - q ≠ 0) :
    deriv (fun q ↦ g * q / (1 + (g - 1) * q)) q = g * ((1 - g * q / (1 + (g - 1) * q)) / (1 - q)) ^ 2 := by
  have hder : HasDerivAt (fun q ↦ g * q / (1 + (g - 1) * q)) _ q :=
    ((hasDerivAt_id' _).const_mul g).fun_div (((hasDerivAt_id' _).const_mul (g - 1)).const_add 1) hne
  rw [hder.deriv]
  field_simp
  ring

/-- The derivative of the logarithm of (1 + K) exp(u b) with respect to b, which is the apparent activation energy of blistering, equals the migration barrier plus the binding energy times K/(1 + K). -/
theorem apparent_activation_energy_eq (b u v r : ℝ) (hb : 0 < b) (hu : 0 < u) (hv : 0 < v) (hr : 0 < r) :
    deriv (fun b ↦ log ((1 + r * exp (v * b)) * exp (u * b))) b = u + v * r * exp (v * b) / (1 + r * exp (v * b)) := by
  have hder : HasDerivAt (fun b ↦ log ((1 + r * exp (v * b)) * exp (u * b))) _ b :=
    (((((hasDerivAt_id' _).const_mul v).exp.const_mul r).const_add 1).fun_mul ((hasDerivAt_id' _).const_mul u).exp).log (by positivity)
  rw [hder.deriv]
  field_simp
  ring

/-- The derivative of the apparent activation energy with respect to b = 1/(k_BT) is the square of the binding energy times K/(1 + K)². -/
theorem deriv_apparent_activation_energy (b u v r : ℝ) (hb : 0 < b) (hu : 0 < u) (hv : 0 < v) (hr : 0 < r) :
    deriv (fun b ↦ u + v * r * exp (v * b) / (1 + r * exp (v * b))) b = v ^ 2 * r * exp (v * b) / (1 + r * exp (v * b)) ^ 2 := by
  have hder : HasDerivAt (fun b ↦ u + v * r * exp (v * b) / (1 + r * exp (v * b))) _ b :=
    ((((hasDerivAt_id' _).const_mul v).exp.const_mul (v * r)).fun_div ((((hasDerivAt_id' _).const_mul v).exp.const_mul r).const_add 1) (by positivity)).const_add u
  rw [hder.deriv]
  ring

end ApparentActivationEnergyOfBlisteringWith
